import Mathlib

/-!
# Quadratic return map for successive concentration maxima

In an oscillating chemical reaction, the height of each maximum of one concentration is assumed to fix the height of the next through a quadratic return map. The map is written in two coordinates.

In the logistic form x ↦ r·x·(1 − x), r is the map parameter, xs = 1 − 1/r is a fixed point, and u is the deviation of x from xs.

In the form y ↦ −(1 + m)·y + y², the fixed point considered is y = 0, and the slope of the map there is −(1 + m). The variable y is the deviation of the height from its fixed-point value, multiplied by half the second derivative of the original return map with respect to height. The extremum of this form lies at y = (1 + m)/2.
-/

open Real

namespace QuadraticReturnMapForSuccessiveConcentration

/-- For r > 0, one step of the logistic map turns a deviation u from the fixed point xs = 1 − 1/r into the deviation (2 − r)·u − r·u². -/
theorem logistic_map_deviation_from_fixed_point (r u xs : ℝ) (hr : 0 < r) (exs : xs = 1 - 1 / r) :
    r * (xs + u) * (1 - xs - u) - xs = (2 - r) * u - r * u ^ 2 := by
  subst exs
  field_simp
  ring

/-- For m > 0, one step of the map y ↦ −(1 + m)·y + y² turns the displacement of y from the extremum at (1 + m)/2 into its square minus the constant (1 + m)·(3 + m)/4. -/
theorem quadratic_map_centred_at_extremum (m y : ℝ) (hm : 0 < m) :
    (-(1 + m)) * y + y ^ 2 - (1 + m) / 2 = (y - (1 + m) / 2) ^ 2 - (1 + m) * (3 + m) / 4 := by
  ring

end QuadraticReturnMapForSuccessiveConcentration
